import Mathlib

/-!
# Mean lifetime of photoacid in a film whose substrate neutralises it

Photoacid starts out uniform in a resist film of thickness L and diffuses with constant coefficient Dk. It is neither created nor destroyed inside the film, cannot cross the top, and is neutralised at the substrate with constant surface velocity sk. L, Dk and sk are positive, and z is the height above the substrate.

The concentration, integrated over all time and divided by its initial value, is u(z). It obeys Dk·u″ = −1, u′(L) = 0 and Dk·u′(0) = sk·u(0), with primes denoting d/dz. The solution is u(z) = L/sk + (L·z − z²/2)/Dk. Its thickness average is the mean lifetime tauk = L/sk + L²/(3·Dk), the sum of an interfacial and a diffusive term. The theorems take these expressions for u and tauk as given. Bk = sk·L/Dk is the ratio of the diffusion time L²/Dk to the interfacial time L/sk.
-/

open Real

namespace MeanLifetimeOfPhotoacidInA

/-- At a height z > 0 the profile u satisfies Dk·u′(z) = L − z: the time-integrated downward flux, divided by the initial concentration, equals the thickness of film above z. -/
theorem integrated_downward_flux_eq_thickness_above (z L Dk sk : ℝ) (hz : 0 < z) (hL : 0 < L) (hDk : 0 < Dk) (hsk : 0 < sk) :
    Dk * deriv (fun z ↦ L / sk + (L * z - z ^ 2 / 2) / Dk) z = L - z := by
  have hder : HasDerivAt (fun z ↦ L / sk + (L * z - z ^ 2 / 2) / Dk) _ z :=
    ((((hasDerivAt_id' _).const_mul L).fun_sub (((hasDerivAt_id' _).fun_pow 2).div_const 2)).div_const Dk).const_add (L / sk)
  rw [hder.deriv]
  field_simp
  ring

/-- The profile u has zero slope at the top of the film, u′(L) = 0. -/
theorem profile_satisfies_no_flux_at_top (L Dk sk : ℝ) (hL : 0 < L) (hDk : 0 < Dk) (hsk : 0 < sk) :
    deriv (fun z ↦ L / sk + (L * z - z ^ 2 / 2) / Dk) L = 0 := by
  have hder : HasDerivAt (fun z ↦ L / sk + (L * z - z ^ 2 / 2) / Dk) _ L :=
    ((((hasDerivAt_id' _).const_mul L).fun_sub (((hasDerivAt_id' _).fun_pow 2).div_const 2)).div_const Dk).const_add (L / sk)
  rw [hder.deriv]
  ring

/-- The profile u satisfies the neutralisation condition at the substrate, Dk·u′(0) = sk·u(0). -/
theorem profile_satisfies_substrate_condition (L Dk sk : ℝ) (hL : 0 < L) (hDk : 0 < Dk) (hsk : 0 < sk) :
    Dk * deriv (fun z ↦ L / sk + (L * z - z ^ 2 / 2) / Dk) 0 = sk * (L / sk + (L * 0 - 0 ^ 2 / 2) / Dk) := by
  have hder : HasDerivAt (fun z ↦ L / sk + (L * z - z ^ 2 / 2) / Dk) _ 0 :=
    ((((hasDerivAt_id' _).const_mul L).fun_sub (((hasDerivAt_id' _).fun_pow 2).div_const 2)).div_const Dk).const_add (L / sk)
  rw [hder.deriv]
  field_simp
  ring

/-- At the thickness 3·Dk/sk, the interfacial and diffusive terms of the mean lifetime are equal. -/
theorem lifetime_terms_equal_at_crossover_thickness (Dk sk : ℝ) (hDk : 0 < Dk) (hsk : 0 < sk) :
    3 * Dk / sk / sk = (3 * Dk / sk) ^ 2 / (3 * Dk) := by
  field_simp

/-- At fixed thickness and diffusion coefficient, the logarithmic sensitivity of the mean lifetime to the surface velocity, −(sk/tauk)·∂tauk/∂sk, equals 3/(3 + Bk). -/
theorem lifetime_sensitivity_to_surface_velocity (L Dk sk Bk tauk : ℝ) (hL : 0 < L) (hDk : 0 < Dk) (hsk : 0 < sk) (eBk : Bk = sk * L / Dk)
    (etauk : tauk = L / sk + L ^ 2 / (3 * Dk)) :
    (-sk) * deriv (fun sk ↦ L / sk + L ^ 2 / (3 * Dk)) sk / tauk = 3 / (3 + Bk) := by
  subst etauk eBk
  have hder : HasDerivAt (fun sk ↦ L / sk + L ^ 2 / (3 * Dk)) _ sk :=
    ((hasDerivAt_const _ L).fun_div (hasDerivAt_id' _) (by positivity)).add_const (L ^ 2 / (3 * Dk))
  rw [hder.deriv]
  field_simp
  ring

/-- At fixed thickness and surface velocity, the logarithmic sensitivity of the mean lifetime to the diffusion coefficient, −(Dk/tauk)·∂tauk/∂Dk, equals Bk/(3 + Bk). -/
theorem lifetime_sensitivity_to_diffusion_coefficient (L Dk sk Bk tauk : ℝ) (hL : 0 < L) (hDk : 0 < Dk) (hsk : 0 < sk) (eBk : Bk = sk * L / Dk)
    (etauk : tauk = L / sk + L ^ 2 / (3 * Dk)) :
    (-Dk) * deriv (fun Dk ↦ L / sk + L ^ 2 / (3 * Dk)) Dk / tauk = Bk / (3 + Bk) := by
  subst etauk eBk
  have hder : HasDerivAt (fun Dk ↦ L / sk + L ^ 2 / (3 * Dk)) _ Dk :=
    ((hasDerivAt_const _ (L ^ 2)).fun_div ((hasDerivAt_id' _).const_mul 3) (by positivity)).const_add (L / sk)
  rw [hder.deriv]
  field_simp
  ring

/-- The ratio of the time-integrated concentration at the substrate to that at the top, u(0)/u(L), equals 1/(1 + Bk/2). -/
theorem substrate_to_top_ratio_of_integrated_concentration (L Dk sk Bk : ℝ) (hL : 0 < L) (hDk : 0 < Dk) (hsk : 0 < sk)
    (hne : L / sk + (L * L - L ^ 2 / 2) / Dk ≠ 0) (eBk : Bk = sk * L / Dk) :
    (L / sk + (L * 0 - 0 ^ 2 / 2) / Dk) / (L / sk + (L * L - L ^ 2 / 2) / Dk) = 1 / (1 + Bk / 2) := by
  subst eBk
  field_simp
  ring

end MeanLifetimeOfPhotoacidInA
